import Mathlib

/-!
# Back-bias coefficient of a thin-film SOI transistor

A long n-channel transistor has an undoped silicon film between a gate dielectric and a buried oxide with a conducting ground plane beneath it. The drain voltage is small, oxides and interfaces carry no charge, and the mobile charge is neglected in Poisson's equation. Threshold means a fixed number of Boltzmann-distributed electrons per area. The back-bias coefficient, minus the derivative of threshold voltage with respect to ground-plane voltage, is then (a + x/k)/(b + (d − x)/k). Here a is the equivalent oxide thickness of the gate dielectric, referred to the permittivity of the buried oxide, b the thickness of the buried oxide, d the thickness of the silicon film, and k the permittivity of silicon divided by that of the buried oxide. The mean depth of the electrons, measured from the gate-dielectric interface, is x. A given value of the coefficient is g, and xg is the mean depth calculated from it.
-/

open Real

namespace BackBiasCoefficientOfAThin

/-- The derivative of the back-bias coefficient with respect to the mean electron depth x is (a + b + d/k)/(k (b + (d − x)/k)²). -/
theorem deriv_back_bias_coefficient_wrt_mean_depth (a b d k x : ℝ) (ha : 0 < a) (hb : 0 < b) (hd : 0 < d) (hk : 0 < k) (hx : 0 < x)
    (hne : b + (d - x) / k ≠ 0) (hne1 : k * (b + (d - x) / k) ^ 2 ≠ 0) :
    deriv (fun x ↦ (a + x / k) / (b + (d - x) / k)) x = (a + b + d / k) / (k * (b + (d - x) / k) ^ 2) := by
  have hder : HasDerivAt (fun x ↦ (a + x / k) / (b + (d - x) / k)) _ x :=
    (((hasDerivAt_id' _).div_const k).const_add a).fun_div ((((hasDerivAt_id' _).const_sub d).div_const k).const_add b) hne
  rw [hder.deriv]
  field_simp
  ring

/-- The coefficient for electrons at the buried-oxide interface, divided by that for electrons at the gate-dielectric interface, is the product of a factor with the gate-dielectric thickness and a factor with the buried-oxide thickness. -/
theorem back_to_front_channel_coefficient_ratio (a b d k : ℝ) (ha : 0 < a) (hb : 0 < b) (hd : 0 < d) (hk : 0 < k) :
    (a + d / k) / b / (a / (b + d / k)) = (1 + d / (k * a)) * (1 + d / (k * b)) := by
  field_simp

/-- If the mean electron depth is xg = k (g (b + d/k) − a)/(1 + g), the back-bias coefficient has the given value g. -/
theorem back_bias_coefficient_at_calculated_depth (a b d k g xg : ℝ) (ha : 0 < a) (hb : 0 < b) (hd : 0 < d) (hk : 0 < k) (hg : 0 < g)
    (hne : b + (d - xg) / k ≠ 0) (exg : xg = k * (g * (b + d / k) - a) / (1 + g)) :
    (a + xg / k) / (b + (d - xg) / k) = g := by
  subst exg
  grind

end BackBiasCoefficientOfAThin
